import Mathlib

/-!
# Line positions and line strengths in the parallel band of a symmetric top

A rigid prolate symmetric top has rotational term values F(J,K) = BJ(J+1) + (A−B)K², in wavenumbers. In a parallel electric-dipole band K is conserved, and J goes to J−1, J or J+1 (P, Q, R branches). Jq and Kq are the lower-state J and K, treated as positive reals. Au, Bu are the upper vibrational state's rotational constants A, B; Al, Bl are the lower state's.

The branch shares, squared Clebsch–Gordan coefficients for coupling J with 1, are taken as given:
p_P = (J²−K²)/(J(2J+1)),
p_Q = K²/(J(J+1)),
p_R = ((J+1)²−K²)/((J+1)(2J+1)).
Multiplied by 2J+1, they are the Hönl–London factors. The scalar product W of the two coupled angular momenta has eigenvalues −(J+1), −1 and J for P, Q and R. The theorems are algebraic identities among these expressions.
-/

open Real

namespace LinePositionsAndLineStrengthsIn

/-- The rotational term difference for J → J−1 at fixed K equals the subband shift [(Au−Al) − (Bu−Bl)]K² plus (Bu−Bl)J(J+1) − 2·Bu·J. -/
theorem p_branch_line_position (Jq Kq Au Al Bu Bl : ℝ) (hJq : 0 < Jq) (hKq : 0 < Kq) (hAu : 0 < Au) (hAl : 0 < Al)
    (hBu : 0 < Bu) (hBl : 0 < Bl) :
    Bu * (Jq - 1) * Jq + (Au - Bu) * Kq ^ 2 - Bl * Jq * (Jq + 1) - (Al - Bl) * Kq ^ 2 = (Au - Al - (Bu - Bl)) * Kq ^ 2 + (Bu - Bl) * Jq * (Jq + 1) - 2 * Bu * Jq := by
  ring

/-- The rotational term difference for J → J at fixed K equals the subband shift [(Au−Al) − (Bu−Bl)]K² plus (Bu−Bl)J(J+1). -/
theorem q_branch_line_position (Jq Kq Au Al Bu Bl : ℝ) (hJq : 0 < Jq) (hKq : 0 < Kq) (hAu : 0 < Au) (hAl : 0 < Al)
    (hBu : 0 < Bu) (hBl : 0 < Bl) :
    Bu * Jq * (Jq + 1) + (Au - Bu) * Kq ^ 2 - Bl * Jq * (Jq + 1) - (Al - Bl) * Kq ^ 2 = (Au - Al - (Bu - Bl)) * Kq ^ 2 + (Bu - Bl) * Jq * (Jq + 1) := by
  ring

/-- The rotational term difference for J → J+1 at fixed K equals the subband shift [(Au−Al) − (Bu−Bl)]K² plus (Bu−Bl)J(J+1) + 2·Bu·(J+1). -/
theorem r_branch_line_position (Jq Kq Au Al Bu Bl : ℝ) (hJq : 0 < Jq) (hKq : 0 < Kq) (hAu : 0 < Au) (hAl : 0 < Al)
    (hBu : 0 < Bu) (hBl : 0 < Bl) :
    Bu * (Jq + 1) * (Jq + 2) + (Au - Bu) * Kq ^ 2 - Bl * Jq * (Jq + 1) - (Al - Bl) * Kq ^ 2 = (Au - Al - (Bu - Bl)) * Kq ^ 2 + (Bu - Bl) * Jq * (Jq + 1) + 2 * Bu * (Jq + 1) := by
  ring

/-- The branch shares satisfy J·p_R = p_Q + (J+1)·p_P: the eigenvalues of W, weighted with these shares, have mean zero. -/
theorem branch_shares_first_moment_vanishes (Jq Kq : ℝ) (hJq : 0 < Jq) (hKq : 0 < Kq) :
    Jq * ((Jq + 1) ^ 2 - Kq ^ 2) / ((Jq + 1) * (2 * Jq + 1)) = Kq ^ 2 / (Jq * (Jq + 1)) + (Jq + 1) * (Jq ^ 2 - Kq ^ 2) / (Jq * (2 * Jq + 1)) := by
  field_simp
  ring

/-- The squared eigenvalues of W, weighted with the branch shares, sum to J²·p_R + p_Q + (J+1)²·p_P = J(J+1) − K². -/
theorem branch_shares_second_moment (Jq Kq : ℝ) (hJq : 0 < Jq) (hKq : 0 < Kq) :
    Jq ^ 2 * ((Jq + 1) ^ 2 - Kq ^ 2) / ((Jq + 1) * (2 * Jq + 1)) + Kq ^ 2 / (Jq * (Jq + 1)) + (Jq + 1) ^ 2 * (Jq ^ 2 - Kq ^ 2) / (Jq * (2 * Jq + 1)) = Jq * (Jq + 1) - Kq ^ 2 := by
  field_simp
  ring

/-- The Hönl–London factors of the P, Q and R lines from one lower level sum to 2J+1. -/
theorem honl_london_sum_rule (Jq Kq : ℝ) (hJq : 0 < Jq) (hKq : 0 < Kq) :
    (Jq ^ 2 - Kq ^ 2) / Jq + Kq ^ 2 * (2 * Jq + 1) / (Jq * (Jq + 1)) + ((Jq + 1) ^ 2 - Kq ^ 2) / (Jq + 1) = 2 * Jq + 1 := by
  field_simp
  ring

/-- For one lower level, the R share exceeds the P share by p_R − p_P = (1 + p_Q)/(2J+1). -/
theorem r_share_minus_p_share (Jq Kq : ℝ) (hJq : 0 < Jq) (hKq : 0 < Kq) :
    ((Jq + 1) ^ 2 - Kq ^ 2) / ((Jq + 1) * (2 * Jq + 1)) - (Jq ^ 2 - Kq ^ 2) / (Jq * (2 * Jq + 1)) = (1 + Kq ^ 2 / (Jq * (Jq + 1))) / (2 * Jq + 1) := by
  field_simp
  ring

end LinePositionsAndLineStrengthsIn
